import Mathlib

/-!
# Cohen's kappa for two inspectors of solder bumps, by call rate and by defect odds

Two inspectors each call solder bumps defective or good. They share the same error probabilities, and their calls on a bump are independent once its true state is given. A fraction v of the bumps is defective. Each inspector calls a defective bump defective with probability a (the sensitivity) and a good bump defective with probability b (one minus the specificity). The probability that one inspector calls a bump defective is q = v·a + (1 − v)·b. Cohen's kappa, the chance-corrected agreement of the two inspectors, is kap, and its form kap = v(1 − v)(a − b)²/[q(1 − q)] is a premise. The odds that a bump is defective are rho = v/(1 − v). The quantities a, b and v are positive, and the denominators that occur are assumed nonzero.
-/

open Real

namespace CohenSKappaForTwoInspectors

/-- Cohen's kappa equals (a − q)(q − b)/[q(1 − q)], an expression in the call rate q and the two call probabilities a and b in which the defect fraction does not appear explicitly. -/
theorem kappa_in_terms_of_call_rate (a b v q kap : ℝ) (ha : 0 < a) (hb : 0 < b) (hv : 0 < v) (hne : q * (1 - q) ≠ 0)
    (eq : q = v * a + (1 - v) * b) (ekap : kap = v * (1 - v) * (a - b) ^ 2 / (q * (1 - q))) :
    kap = (a - q) * (q - b) / (q * (1 - q)) := by
  subst ekap eq
  ring

/-- Cohen's kappa equals (a − b)² divided by rho·a(1 − a) + b(1 − b)/rho + a + b − 2ab, where rho is the odds that a bump is defective. -/
theorem kappa_in_terms_of_defect_odds (a b v q kap rho : ℝ) (ha : 0 < a) (hb : 0 < b) (hv : 0 < v) (hne : q * (1 - q) ≠ 0)
    (hne1 : 1 - v ≠ 0) (hne2 : rho * a * (1 - a) + b * (1 - b) / rho + a + b - 2 * a * b ≠ 0)
    (hne3 : rho ≠ 0) (eq : q = v * a + (1 - v) * b)
    (ekap : kap = v * (1 - v) * (a - b) ^ 2 / (q * (1 - q))) (erho : rho = v / (1 - v)) :
    kap = (a - b) ^ 2 / (rho * a * (1 - a) + b * (1 - b) / rho + a + b - 2 * a * b) := by
  subst erho ekap eq
  field_simp
  ring

end CohenSKappaForTwoInspectors
